import Mathlib

/-!
# STM-EPR line shape: Rabi frequency, Fano profile and dephasing by the current

A spin-1/2 adsorbate (charge qq, spring constant kk) in a scanning tunnelling microscope is displaced instantaneously by the voltage x, measured from the dc bias, across the effective gap dd (vacuum gap plus film thickness/dielectric constant). It feels an exponential tip field with rest value bts, decay length ll and angle th to the total static field; gm = gμB/ħ.

The rotating-wave Bloch steady state gives the current signal cs·[(qs+η)²/(1+η²)−1], with Fano parameter qs, prefactor cs and detuning η in half-widths.

Om is the angular Rabi frequency, ta the current-independent longitudinal relaxation time. The spin-independent mean current cur shortens the transverse time: 1/T₂ = 1/tz + pp·cur, where tz is T₂ without current and pp the dephasing probability per electron divided by the elementary charge. The resonant magnetoresistive amplitude is proportional to cur·s/(1+s), with saturation parameter s = Om²·ta·T₂.
-/

open Real

namespace StmEprLineShapeRabiFrequency

/-- Half the derivative, with respect to the voltage at x = 0, of gm times the transverse tip field equals gm·bts·qq·sin(th)/(2·ll·kk·dd). This is the angular Rabi frequency per unit rf voltage amplitude. -/
theorem rabi_frequency_per_rf_voltage (th gm bts qq kk ll dd : ℝ) (hth : 0 < th) (hgm : 0 < gm) (hbts : 0 < bts) (hqq : 0 < qq)
    (hkk : 0 < kk) (hll : 0 < ll) (hdd : 0 < dd) :
    deriv (fun x ↦ gm * bts * sin th * exp (qq * x / (kk * dd * ll))) 0 / 2 = gm * bts * qq * sin th / (2 * ll * kk * dd) := by
  have hder : HasDerivAt (fun x ↦ gm * bts * sin th * exp (qq * x / (kk * dd * ll))) _ 0 :=
    (((hasDerivAt_id' _).const_mul qq).div_const (kk * dd * ll)).exp.const_mul (gm * bts * sin th)
  rw [hder.deriv]
  simp
  ring

/-- For positive qs and cs, the background-subtracted Fano profile has the value cs·qs² at the reduced detuning η = 1/qs. -/
theorem fano_signal_at_inverse_q (qs cs : ℝ) (hqs : 0 < qs) (hcs : 0 < cs) :
    cs * ((qs + 1 / qs) ^ 2 / (1 + (1 / qs) ^ 2) - 1) = cs * qs ^ 2 := by
  field_simp
  ring

/-- For positive qs and cs, the background-subtracted Fano profile has the value −cs at the reduced detuning η = −qs. -/
theorem fano_signal_at_minus_q (qs cs : ℝ) (hqs : 0 < qs) (hcs : 0 < cs) (hne : 1 + (-qs) ^ 2 ≠ 0) :
    cs * ((qs + (-qs)) ^ 2 / (1 + (-qs) ^ 2) - 1) = -cs := by
  ring

/-- With dephasing by the current, the factor cur·s/(1+s) of the magnetoresistive amplitude takes the saturating form (Om²·ta/pp)·cur/(cur + I*), where I* = (1/tz + Om²·ta)/pp. -/
theorem magnetoresistive_amplitude_vs_current (Om ta tz cur pp : ℝ) (hOm : 0 < Om) (hta : 0 < ta) (htz : 0 < tz) (hcur : 0 < cur)
    (hpp : 0 < pp) :
    cur * (Om ^ 2 * ta * (1 / (1 / tz + pp * cur))) / (1 + Om ^ 2 * ta * (1 / (1 / tz + pp * cur))) = Om ^ 2 * ta / pp * cur / (cur + (1 / tz + Om ^ 2 * ta) / pp) := by
  field_simp
  ring

end StmEprLineShapeRabiFrequency
